import Mathlib

/-!
# Hartmann braking of vortices aligned with a magnetic field

An electrically conducting melt lies between two parallel, insulating, no-slip walls a distance w apart, in a uniform magnetic field normal to them. An undriven, purely azimuthal vortex has its axis along the field. The electric potential is uniform along the field, the flow leaves the applied field unaltered, and viscous stress between neighbouring radii is neglected.

In the quasi-steady layer at a wall, the velocity at distance s from the wall is U·(1 − exp(−s/dl)), with U the core velocity and dl the Hartmann layer thickness.

A decaying mode has the profile 1 − cosh(2kz/w)/cosh k, where z is measured from the midplane and k is a dimensionless parameter. fv is the value of this profile at a given z, q its mean over z, and rate the decay rate of the mode. v is the kinematic viscosity and Hsq = (w/dl)² the squared Hartmann number.
-/

open Real

namespace HartmannBrakingOfVorticesAlignedWith

/-- The velocity profile U·(1 − exp(−s/dl)) of the Hartmann layer has the gradient U/dl at the wall. -/
theorem hartmann_layer_velocity_gradient_at_wall (dl U : ℝ) (hdl : 0 < dl) (hU : 0 < U) :
    deriv (fun s ↦ U * (1 - exp ((-s) / dl))) 0 = U / dl := by
  have hder : HasDerivAt (fun s ↦ U * (1 - exp ((-s) / dl))) _ 0 :=
    (((hasDerivAt_id' _).fun_neg.div_const dl).exp.const_sub 1).const_mul U
  rw [hder.deriv]
  simp
  ring

/-- With Hsq = 4k²/q and the decay rate v·Hsq/w²·(1 − q), the mode satisfies the equation of motion with viscous friction and Lorentz force. The second derivative of the profile is entered as 4k²/w²·(fv − 1) and its mean as q. -/
theorem decaying_mode_satisfies_equation_of_motion (w k v q fv Hsq rate : ℝ) (hw : 0 < w) (hk : 0 < k) (hv : 0 < v) (hq : 0 < q)
    (hfv : 0 < fv) (eHsq : Hsq = 4 * k ^ 2 / q) (erate : rate = v * Hsq / w ^ 2 * (1 - q)) :
    (-rate) * fv = v * 4 * k ^ 2 / w ^ 2 * (fv - 1) - v * Hsq / w ^ 2 * (fv - q) := by
  subst erate eHsq
  field_simp
  ring

/-- The velocity profile of the mode has zero slope along the field at the midplane z = 0. -/
theorem mode_profile_slope_zero_at_midplane (w k : ℝ) (hw : 0 < w) (hk : 0 < k) :
    deriv (fun z ↦ 1 - cosh (2 * k * z / w) / cosh k) 0 = 0 := by
  have hder : HasDerivAt (fun z ↦ 1 - cosh (2 * k * z / w) / cosh k) _ 0 :=
    ((((hasDerivAt_id' _).const_mul (2 * k)).div_const w).cosh.div_const (cosh k)).const_sub 1
  rw [hder.deriv]
  norm_num

end HartmannBrakingOfVorticesAlignedWith
